import Mathlib

/-!
# Temkin isotherm from a uniform distribution of site energies

A surface is in equilibrium with an ideal gas at pressure p and temperature T. Independent sites hold at most one molecule each; their binding energies E are uniformly distributed over a width D. A site's mean occupation is Kp/(1+Kp), with K = K₀·exp(E/kT). Averaging gives the coverage θ = (kT/D)[ln(1+K_max·p) − ln(1+K_min·p)], where K_max and K_min belong to the strongest and weakest sites.

Throughout, t = kT. In the first theorem, q is the adsorbed molecule's partition function, e1 the binding energy and mu1 the gas's chemical potential. In the second, u is the binding energy and a = K₀·p. In the third, d = D/kT and a = K_m·p, with K_m = √(K_max·K_min) held fixed. In the fourth, a = K_max, b = K_min and s = ln p, with p in a fixed unit.
-/

open Real

namespace TemkinIsothermFromAUniformDistribution

/-- For a site with positive binding energy E and grand partition function Ξ = 1 + q·exp((E+μ)/kT), kT times the derivative of ln Ξ with respect to the chemical potential μ equals the weight of the occupied state divided by Ξ, the mean occupation. -/
theorem site_occupation_from_grand_partition_function (t q e1 mu1 : ℝ) (ht : 0 < t) (hq : 0 < q) (he1 : 0 < e1) :
    t * deriv (fun mu1 ↦ log (1 + q * exp ((e1 + mu1) / t))) mu1 = q * exp ((e1 + mu1) / t) / (1 + q * exp ((e1 + mu1) / t)) := by
  have hder : HasDerivAt (fun mu1 ↦ log (1 + q * exp ((e1 + mu1) / t))) _ mu1 :=
    (((((hasDerivAt_id' _).const_add e1).div_const t).exp.const_mul q).const_add 1).log (by positivity)
  rw [hder.deriv]
  field_simp

/-- At positive binding energy E, the derivative of kT·ln(1 + K₀p·exp(E/kT)) with respect to E is the Langmuir occupation of a site with that energy. -/
theorem antiderivative_of_site_occupation_in_energy (a t u : ℝ) (ha : 0 < a) (ht : 0 < t) (hu : 0 < u) :
    deriv (fun u ↦ t * log (1 + a * exp (u / t))) u = a * exp (u / t) / (1 + a * exp (u / t)) := by
  have hder : HasDerivAt (fun u ↦ t * log (1 + a * exp (u / t))) _ u :=
    (((((hasDerivAt_id' _).div_const t).exp.const_mul a).const_add 1).log (by positivity)).const_mul t
  rw [hder.deriv]
  field_simp

/-- The difference ln(1 + K_m·p·exp(d/2)) − ln(1 + K_m·p·exp(−d/2)), which is d times the coverage, has at d = 0 the derivative K_m·p/(1 + K_m·p) with respect to d. This is the Langmuir occupation at the midpoint energy. -/
theorem log_difference_derivative_at_zero_width_is_langmuir (a : ℝ) (ha : 0 < a) :
    deriv (fun d ↦ log (1 + a * exp (d / 2)) - log (1 + a * exp ((-d) / 2))) 0 = a / (1 + a) := by
  have hder : HasDerivAt (fun d ↦ log (1 + a * exp (d / 2)) - log (1 + a * exp ((-d) / 2))) _ 0 :=
    (((((hasDerivAt_id' _).div_const 2).exp.const_mul a).const_add 1).log (by positivity)).fun_sub (((((hasDerivAt_id' _).fun_neg.div_const 2).exp.const_mul a).const_add 1).log (by positivity))
  rw [hder.deriv]
  simp
  ring

/-- For ln p > 0, the derivative of ln(1 + K_max·p) − ln(1 + K_min·p), which is D/kT times the coverage, with respect to ln p equals the occupation of the strongest site minus that of the weakest. -/
theorem scaled_isotherm_slope_is_difference_of_end_occupations (a b s : ℝ) (ha : 0 < a) (hb : 0 < b) (hs : 0 < s) :
    deriv (fun s ↦ log (1 + a * exp s) - log (1 + b * exp s)) s = a * exp s / (1 + a * exp s) - b * exp s / (1 + b * exp s) := by
  have hder : HasDerivAt (fun s ↦ log (1 + a * exp s) - log (1 + b * exp s)) _ s :=
    ((((hasDerivAt_id' _).exp.const_mul a).const_add 1).log (by positivity)).fun_sub ((((hasDerivAt_id' _).exp.const_mul b).const_add 1).log (by positivity))
  rw [hder.deriv]
  ring

end TemkinIsothermFromAUniformDistribution
